import Mathlib

/-!
# Trace factors of the cell transfer matrix of a diatomic mass–spring chain

A chain of alternating heavy masses m₁ and light masses m₂, joined by equal massless, lossless springs of stiffness K, vibrates linearly along its axis at angular frequency ω. Its frequency gap has edges ω₋² = 2K/m₁ and ω₊² = 2K/m₂, and centre ω₀² = K(1/m₁ + 1/m₂).

The symbol r is the mass ratio m₁/m₂. The symbol dl is the dimensionless detuning defined by ω² = ω₀² + dl·(ω₊² − ω₋²)/2, so the gap is −1 < dl < 1. The symbols p1d = m₁ω²/K and p2d = m₂ω²/K are the dimensionless squared frequencies for the heavy and light masses; their expressions in r and dl are taken as hypotheses.

The transfer matrix of one cell has trace (2 − p1d)(2 − p2d) − 2, which sets the decay per cell in the gap. The theorems rewrite the two factors in this trace.
-/

open Real

namespace TraceFactorsOfTheCellTransfer

/-- For a positive mass ratio r and p1d = 1 + r + dl·(r − 1), the heavy-mass factor 2 − p1d equals −(r − 1)(1 + dl). -/
theorem heavy_mass_trace_factor_in_terms_of_detuning (r dl p1d : ℝ) (hr : 0 < r) (ep1d : p1d = 1 + r + dl * (r - 1)) :
    2 - p1d = (-(r - 1)) * (1 + dl) := by
  subst ep1d
  ring

/-- For a positive mass ratio r and p2d = 1 + 1/r + dl·(1 − 1/r), the light-mass factor 2 − p2d equals ((r − 1)/r)(1 − dl). -/
theorem light_mass_trace_factor_in_terms_of_detuning (r dl p2d : ℝ) (hr : 0 < r) (ep2d : p2d = 1 + 1 / r + dl * (1 - 1 / r)) :
    2 - p2d = (r - 1) / r * (1 - dl) := by
  subst ep2d
  field_simp
  ring

end TraceFactorsOfTheCellTransfer
